import Mathlib

/-!
# The McKinley–Feshbach correction for a massless lepton

A Dirac lepton of speed β (speed of light 1) is scattered through an angle 0 < θ < π by a static point charge Ze. The beam is unpolarised. Two-photon exchange multiplies the Mott cross section by 1 + δ_F, to first order in a, where a = +Zα for an electron, a = −Zα for a positron, and α is the fine-structure constant. In both theorems the real number sv stands for sin(θ/2). The McKinley–Feshbach formula δ_F = πaβ·sv(1 − sv)/(1 − β²sv²) is taken as given; a massless lepton has β = 1. For a target of mass M and momentum transfer Q, one defines τ = Q²/(4M²) and ε = 1/[1 + 2(1 + τ)tan²(θ/2)]. The static source corresponds to τ → 0, and tan²(θ/2) appears as sv²/(1 − sv²).
-/

open Real

namespace TheMckinleyFeshbachCorrectionForA

/-- For sv > 0 and sv² ≠ 1, the angular factor sv(1 − sv)/(1 − sv²) of the McKinley–Feshbach correction at β = 1 equals sv/(1 + sv). -/
theorem massless_angular_factor_simplifies (sv : ℝ) (hsv : 0 < sv) (hne : 1 - sv ^ 2 ≠ 0) :
    sv * (1 - sv) / (1 - sv ^ 2) = sv / (1 + sv) := by
  field_simp
  ring

/-- With the static-source value ε = 1/[1 + 2sv²/(1 − sv²)], the ratio (1 − ε)/(1 + ε) equals sv², that is sin²(θ/2), provided sv > 0 and the denominators are nonzero. -/
theorem static_epsilon_ratio_eq_sin_half_angle_sq (sv : ℝ) (hsv : 0 < sv) (hne : 1 + 1 / (1 + 2 * sv ^ 2 / (1 - sv ^ 2)) ≠ 0)
    (hne1 : 1 + 2 * sv ^ 2 / (1 - sv ^ 2) ≠ 0) (hne2 : 1 - sv ^ 2 ≠ 0) :
    (1 - 1 / (1 + 2 * sv ^ 2 / (1 - sv ^ 2))) / (1 + 1 / (1 + 2 * sv ^ 2 / (1 - sv ^ 2))) = sv ^ 2 := by
  grind

end TheMckinleyFeshbachCorrectionForA
